import Mathlib

/-!
# Exchange in a silicon double dot with a valley-phase difference

A Si/SiGe double quantum dot at zero detuning holds one electron in the lower valley state of each dot. The valley phases of the dots differ by p, and their valley splittings are equal. Tunnelling with bare amplitude t₀ conserves spin and valley and is treated as a perturbation. The exchange is the triplet energy minus the singlet energy.

In the theorems, a = 4t₀²cos²(p/2) and b = 2t₀²sin²(p/2). The charging energy is uu, the valley splitting is ee, and ww = uu + ee. The fourth-order energies of the singlet and triplet are fourS and fourT; for them, the repulsion within a dot doesn't depend on the valley states. The intradot exchange energy kk puts the states with one lower and one upper electron in the same dot at ww + kk for the singlet and ww − kk for the triplet.
-/

open Real

namespace ExchangeInASiliconDoubleDot

/-- With the perturbation expressions for the fourth-order singlet and triplet energies as premises, the triplet energy minus the singlet energy is −a²/uu³. -/
theorem fourth_order_exchange_eq_neg_sq_div_cube (a b uu ee ww fourS fourT : ℝ) (ha : 0 < a) (hb : 0 < b) (huu : 0 < uu) (hee : 0 < ee)
    (eww : ww = uu + ee)
    (efourS : fourS = (-a) * b / (uu ^ 2 * ee) - b ^ 2 / (2 * ww ^ 2 * ee) + (a / uu + b / ww) * (a / uu ^ 2 + b / ww ^ 2))
    (efourT : fourT = (-a) * b / (ww ^ 2 * ee) - b ^ 2 / (2 * ww ^ 2 * ee) + b ^ 2 / ww ^ 3) :
    fourT - fourS = (-a ^ 2) / uu ^ 3 := by
  subst efourT efourS eww
  field_simp
  ring

/-- In the second-order exchange, the singlet and triplet contributions from hops to the upper valley, b/(ww + kk) and −b/(ww − kk), combine into the single term −2·b·kk/(ww² − kk²). -/
theorem second_order_exchange_with_intradot_exchange (a b uu ee kk ww : ℝ) (ha : 0 < a) (hb : 0 < b) (huu : 0 < uu) (hee : 0 < ee)
    (hkk : 0 < kk) (hne : ww - kk ≠ 0) (hne1 : ww ^ 2 - kk ^ 2 ≠ 0) (eww : ww = uu + ee) :
    a / uu + b / (ww + kk) - b / (ww - kk) = a / uu - 2 * b * kk / (ww ^ 2 - kk ^ 2) := by
  subst eww
  field_simp
  ring

end ExchangeInASiliconDoubleDot
